import Mathlib

/-!
# Two flexible wafers at a bonding front: effective stiffness, bending energy and plate modulus

Two wafers bond along a straight front. They are linear elastic Kirchhoff plates, bent cylindrically, with no external support. Da and Db are the bending stiffnesses of the upper and lower wafer, and Dr = Da·Db/(Da + Db) is their effective stiffness. With gap h, their upward deflections are fa·h and −fb·h, where fa = Db/(Da + Db) and fb = Da/(Da + Db). Their bending energies per unit area are ½Da·fa²(h″)² and ½Db·fb²(h″)², primes denoting derivatives along the direction of advance.

The last theorem concerns a (001) wafer of a cubic crystal such as silicon, with elastic constants ca = C₁₁, cb = C₁₂ and cc = C₄₄. It has strain k along [110], no strain along the front, and traction-free faces. In the cube axes, ε₁₁ = ε₂₂ = ε₁₂ = k/2, ε₃₃ = −cb·k/ca and ε₂₃ = ε₃₁ = 0.
-/

open Real

namespace TwoFlexibleWafersAtABonding

/-- The bending compliances 1/Da and 1/Db of the two wafers add up to the reciprocal of the effective stiffness Dr. -/
theorem compliances_add (Da Db Dr : ℝ) (hDa : 0 < Da) (hDb : 0 < Db) (eDr : Dr = Da * Db / (Da + Db)) :
    1 / Da + 1 / Db = 1 / Dr := by
  subst eDr
  field_simp
  ring

/-- The two stiffnesses, each weighted by the square of its wafer's share of the gap, add up to Dr. This sum is the coefficient of ½(h″)² in the bending energy of the pair per unit area. -/
theorem stiffnesses_weighted_by_squared_gap_shares_sum_to_effective_stiffness (Da Db Dr fa fb : ℝ) (hDa : 0 < Da) (hDb : 0 < Db) (eDr : Dr = Da * Db / (Da + Db))
    (efa : fa = Db / (Da + Db)) (efb : fb = Da / (Da + Db)) :
    Da * fa ^ 2 + Db * fb ^ 2 = Dr := by
  subst efb efa eDr
  field_simp
  ring

/-- The upper wafer's fraction of the bending energy, Da·fa²/Dr, equals its share fa of the gap. -/
theorem bending_energy_share_eq_gap_share (Da Db Dr fa : ℝ) (hDa : 0 < Da) (hDb : 0 < Db) (eDr : Dr = Da * Db / (Da + Db))
    (efa : fa = Db / (Da + Db)) :
    Da * fa ^ 2 / Dr = fa := by
  subst efa eDr
  field_simp

/-- For positive ca, cb, cc and k, the cubic elastic energy density at ε₁₁ = ε₂₂ = ε₁₂ = k/2, ε₃₃ = −cb·k/ca and ε₂₃ = ε₃₁ = 0 equals ½E·k², with the plate modulus E = (ca + cb)/2 + cc − cb²/ca. -/
theorem cubic_energy_density_for_strain_along_110 (k ca cb cc : ℝ) (hk : 0 < k) (hca : 0 < ca) (hcb : 0 < cb) (hcc : 0 < cc) :
    ca * (2 * (k / 2) ^ 2 + ((-cb) * k / ca) ^ 2) / 2 + cb * ((k / 2) ^ 2 + 2 * (k / 2) * ((-cb) * k / ca)) + 2 * cc * (k / 2) ^ 2 = ((ca + cb) / 2 + cc - cb ^ 2 / ca) * k ^ 2 / 2 := by
  field_simp
  ring

end TwoFlexibleWafersAtABonding
